import Mathlib

/-!
# Potential minimum in a fully depleted punch-through stopper

A p-type silicon stopper fills the gap between an n-type source (x = 0) and drain (x = ls). The gap is taken as fully depleted, with all acceptors ionised, no mobile charge and no influence of the gate field. The potential, counted from neutral stopper material, is then φ(x) = vb + vd·x/ls − q·ns·x·(ls − x)/(2·ep).

Here vb is the built-in potential of each junction, vd the drain bias, ns the acceptor density, ls the gap length, ep the permittivity of the stopper and q the elementary charge. The voltage us = q·ns·ls²/(2·ep) measures the doping; as a free variable it is called u. The slope of φ vanishes at x = (ls/2)·(1 − vd/us), which for us > vd is the potential minimum inside the gap.
-/

open Real

namespace PotentialMinimumInAFullyDepleted

/-- At the position x = (ls/2)·(1 − vd/us), the potential of the fully depleted gap equals vb − (us − vd)²/(4·us). -/
theorem potential_at_stationary_point (vb vd ns ls ep q us : ℝ) (hvb : 0 < vb) (hvd : 0 < vd) (hns : 0 < ns) (hls : 0 < ls)
    (hep : 0 < ep) (hq : 0 < q) (eus : us = q * ns * ls ^ 2 / (2 * ep)) :
    vb + vd * (ls / 2 * (1 - vd / us)) / ls - q * ns * (ls / 2 * (1 - vd / us)) * (ls - ls / 2 * (1 - vd / us)) / (2 * ep) = vb - (us - vd) ^ 2 / (4 * us) := by
  subst eus
  field_simp
  ring

/-- The derivative of the stationary potential vb − (u − vd)²/(4·u) with respect to the doping voltage u, at fixed vb and vd, is −(1 − vd²/u²)/4. -/
theorem deriv_stationary_potential_wrt_doping_voltage (vb vd u : ℝ) (hvb : 0 < vb) (hvd : 0 < vd) (hu : 0 < u) :
    deriv (fun u ↦ vb - (u - vd) ^ 2 / (4 * u)) u = (-(1 - vd ^ 2 / u ^ 2)) / 4 := by
  have hder : HasDerivAt (fun u ↦ vb - (u - vd) ^ 2 / (4 * u)) _ u :=
    ((((hasDerivAt_id' _).sub_const vd).fun_pow 2).fun_div ((hasDerivAt_id' _).const_mul 4) (by positivity)).const_sub vb
  rw [hder.deriv]
  field_simp
  ring

end PotentialMinimumInAFullyDepleted
